import Mathlib

/-!
# Nickel coverage of silica and proton concentration in dilute hydrochloric acid

Metal ions from a dilute hydrochloric acid bath bind to silica by displacing silanol protons: SiOH + M^(z+) ⇌ SiOM^((z−1)+) + H⁺. Sites are identical, independent and in equilibrium with a reservoir, activities equal concentrations, and the surface potential is zero.

Here hh is the H⁺ concentration and ka the dissociation constant of SiOH. The free concentrations of Ni²⁺ and a competing metal ion are m1 and m2; their dimensionless exchange constants are k1 and k2. Mass action gives the fraction of sites carrying nickel as th = k1·m1/S, with S = hh + ka + k1·m1 + k2·m2.

For fully dissociated HCl of concentration cc, with kw the ion product of water, bulk charge balance gives the H⁺ concentration (cc + √(cc² + 4·kw))/2. The theorems take this expression and that for th as given.
-/

open Real

namespace NickelCoverageOfSilicaAndProton

/-- For positive concentrations and constants, the local scaling exponent of the nickel coverage with the free nickel concentration, (m1/th)·∂th/∂m1 with hh, ka, k1, k2 and m2 fixed, equals 1 − th. -/
theorem nickel_concentration_exponent_eq_one_sub_coverage (hh ka k1 k2 m1 m2 S th : ℝ) (hhh : 0 < hh) (hka : 0 < ka) (hk1 : 0 < k1) (hk2 : 0 < k2)
    (hm1 : 0 < m1) (hm2 : 0 < m2) (eS : S = hh + ka + k1 * m1 + k2 * m2)
    (eth : th = k1 * m1 / S) :
    m1 * deriv (fun m1 ↦ k1 * m1 / (hh + ka + k1 * m1 + k2 * m2)) m1 / th = 1 - th := by
  subst eth eS
  have hder : HasDerivAt (fun m1 ↦ k1 * m1 / (hh + ka + k1 * m1 + k2 * m2)) _ m1 :=
    ((hasDerivAt_id' _).const_mul k1).fun_div ((((hasDerivAt_id' _).const_mul k1).const_add (hh + ka)).add_const (k2 * m2)) (by positivity)
  rw [hder.deriv]
  field_simp

/-- For a positive ion product kw, the derivative of the H⁺ concentration (cc + √(cc² + 4·kw))/2 with respect to the acid concentration cc equals 1/2 at cc = 0. -/
theorem proton_concentration_slope_at_zero_acid_eq_half (kw : ℝ) (hkw : 0 < kw) :
    deriv (fun cc ↦ (cc + √(cc ^ 2 + 4 * kw)) / 2) 0 = 1 / 2 := by
  have hder : HasDerivAt (fun cc ↦ (cc + √(cc ^ 2 + 4 * kw)) / 2) _ 0 :=
    ((hasDerivAt_id' _).fun_add ((((hasDerivAt_id' _).fun_pow 2).add_const (4 * kw)).sqrt (by positivity))).div_const 2
  rw [hder.deriv]
  ring

end NickelCoverageOfSilicaAndProton
